import Mathlib

/-!
# Grating overlay from diffraction asymmetries: offset bias and sensitivity to reading errors

A resist grating lies over a metal grating of the same pitch. Its overlay v is its displacement from the metal grating, apart from a deliberate shift of +b in one target and −b in the other. The asymmetry reading of a target is the intensity of diffraction order +1 minus that of order −1, divided by a fixed reference intensity. In a linear model, the readings in polarisation 1 are k1(v + b) + c1 and k1(v − b) + c1, and those in polarisation 2 have k2 and c2 instead. Here k1 and k2 are the sensitivities (reading per unit displacement), and c1 and c2 are the offsets due to the metal grating's own asymmetry. All these quantities are taken as positive. The variables ap and am stand for the polarisation 1 readings of the +b and −b targets.
-/

open Real

namespace GratingOverlayFromDiffractionAsymmetriesOffset

/-- Let D₊ and D₋ be the differences between the polarisation 1 and polarisation 2 readings of the +b and −b targets. For k1 ≠ k2, the overlay estimate b(D₊ + D₋)/(D₊ − D₋) equals the true overlay v plus (c1 − c2)/(k1 − k2). -/
theorem two_polarisation_overlay_with_unequal_offsets (v b k1 k2 c1 c2 : ℝ) (hv : 0 < v) (hb : 0 < b) (hk1 : 0 < k1) (hk2 : 0 < k2)
    (hc1 : 0 < c1) (hc2 : 0 < c2)
    (hne : k1 * (v + b) + c1 - (k2 * (v + b) + c2) - (k1 * (v - b) + c1 - (k2 * (v - b) + c2)) ≠ 0)
    (hne1 : k1 - k2 ≠ 0) :
    b * (k1 * (v + b) + c1 - (k2 * (v + b) + c2) + (k1 * (v - b) + c1 - (k2 * (v - b) + c2))) / (k1 * (v + b) + c1 - (k2 * (v + b) + c2) - (k1 * (v - b) + c1 - (k2 * (v - b) + c2))) = v + (c1 - c2) / (k1 - k2) := by
  grind

/-- The overlay estimate from polarisation 1 alone is b(ap + am)/(ap − am). Its derivatives with respect to ap and am, taken at the model's readings and squared, add up to (1 + (v + c1/k1)²/b²)/(2k1²). -/
theorem sum_sq_derivs_single_polarisation_overlay (v b k1 c1 : ℝ) (hv : 0 < v) (hb : 0 < b) (hk1 : 0 < k1) (hc1 : 0 < c1)
    (hne : k1 * (v + b) + c1 - (k1 * (v - b) + c1) ≠ 0) :
    (deriv (fun ap ↦ b * (ap + (k1 * (v - b) + c1)) / (ap - (k1 * (v - b) + c1))) (k1 * (v + b) + c1)) ^ 2 + (deriv (fun am ↦ b * (k1 * (v + b) + c1 + am) / (k1 * (v + b) + c1 - am)) (k1 * (v - b) + c1)) ^ 2 = (1 + (v + c1 / k1) ^ 2 / b ^ 2) / (2 * k1 ^ 2) := by
  have hder1 : HasDerivAt (fun ap ↦ b * (ap + (k1 * (v - b) + c1)) / (ap - (k1 * (v - b) + c1))) _ (k1 * (v + b) + c1) :=
    (((hasDerivAt_id' _).add_const (k1 * (v - b) + c1)).const_mul b).fun_div ((hasDerivAt_id' _).sub_const (k1 * (v - b) + c1)) (by positivity)
  have hder2 : HasDerivAt (fun am ↦ b * (k1 * (v + b) + c1 + am) / (k1 * (v + b) + c1 - am)) _ (k1 * (v - b) + c1) :=
    (((hasDerivAt_id' _).const_add (k1 * (v + b) + c1)).const_mul b).fun_div ((hasDerivAt_id' _).const_sub (k1 * (v + b) + c1)) (by positivity)
  rw [hder1.deriv, hder2.deriv]
  field_simp
  ring

end GratingOverlayFromDiffractionAsymmetriesOffset
